import Mathlib

/-!
# Surface tension and contact angle from a meniscus on a vertical plate

A wide vertical plate is partly immersed in molten solder at rest, under a gas of uniform pressure and zero density. The contact angle, measured through the liquid, is the same along the whole contact line, and at the middle of the wide face the meniscus varies only with the distance from the plate.

There, p is the steepness of the liquid surface, that is, minus the derivative of its height with respect to the distance from the plate. H is the height of the contact line above the flat bath level. K is the liquid's density times the gravitational acceleration. V is the downward pull of surface tension on the plate per unit length of contact line, and Gf is the surface tension. The contact angle in radians is π/2 − 2 arctan(K H²/(2V)), and its sine is 1 − K H²/(2 Gf).
-/

open Real

namespace SurfaceTensionAndContactAngleFrom

/-- The sine of the surface's inclination to the horizontal is p/√(1 + p²). Its derivative with respect to the steepness p is 1/(1 + p²)^(3/2). -/
theorem deriv_sine_of_surface_inclination (p : ℝ) (hp : 0 < p) :
    deriv (fun p ↦ p / √(1 + p ^ 2)) p = 1 / (√(1 + p ^ 2)) ^ 3 := by
  have hder : HasDerivAt (fun p ↦ p / √(1 + p ^ 2)) _ p :=
    (hasDerivAt_id' _).fun_div ((((hasDerivAt_id' _).fun_pow 2).const_add 1).sqrt (by positivity)) (by positivity)
  rw [hder.deriv]
  field_simp
  rw [Real.sq_sqrt (by positivity)]
  ring

/-- With K and V fixed, the derivative of the surface tension with respect to the meniscus height H, multiplied by H and divided by the surface tension, is −2 times the sine of the contact angle. -/
theorem relative_sensitivity_of_surface_tension_to_height (H K V Gf : ℝ) (hH : 0 < H) (hK : 0 < K) (hV : 0 < V)
    (eGf : Gf = K * H ^ 2 / 4 + V ^ 2 / (K * H ^ 2)) :
    H * deriv (fun H ↦ K * H ^ 2 / 4 + V ^ 2 / (K * H ^ 2)) H / Gf = (-2) * (1 - K * H ^ 2 / (2 * Gf)) := by
  subst eGf
  have hder : HasDerivAt (fun H ↦ K * H ^ 2 / 4 + V ^ 2 / (K * H ^ 2)) _ H :=
    ((((hasDerivAt_id' _).fun_pow 2).const_mul K).div_const 4).fun_add ((hasDerivAt_const _ (V ^ 2)).fun_div (((hasDerivAt_id' _).fun_pow 2).const_mul K) (by positivity))
  rw [hder.deriv]
  field_simp
  ring

/-- With K and V fixed, the derivative of the contact angle with respect to the meniscus height H, multiplied by H, is −2 V/Gf. -/
theorem sensitivity_of_contact_angle_to_relative_height (H K V Gf : ℝ) (hH : 0 < H) (hK : 0 < K) (hV : 0 < V)
    (eGf : Gf = K * H ^ 2 / 4 + V ^ 2 / (K * H ^ 2)) :
    H * deriv (fun H ↦ π / 2 - 2 * arctan (K * H ^ 2 / (2 * V))) H = (-2) * V / Gf := by
  subst eGf
  have hder : HasDerivAt (fun H ↦ π / 2 - 2 * arctan (K * H ^ 2 / (2 * V))) _ H :=
    (((((hasDerivAt_id' _).fun_pow 2).const_mul K).div_const (2 * V)).arctan.const_mul 2).const_sub (π / 2)
  rw [hder.deriv]
  field_simp
  ring

end SurfaceTensionAndContactAngleFrom
